import Mathlib

/-!
# Affinities for forming a solid subhalide from a metal and its gaseous halide

A pure solid metal M and its pure solid subhalide MXₖ (0<k<n) touch an ideal gas reservoir of MXₙ, H₂ and HX at constant temperature and partial pressures. Here t = RT and p = p(MXₙ)/(1 bar). The direct reaction MXₙ + (n/k−1)M → (n/k)MXₖ has extent x; N1 and N2 are the initial amounts of MXₙ and M.

The standard chemical potentials are g1 for MXₙ, gM or mM for M, and gk or mk for MXₖ; m1 is the actual chemical potential of MXₙ.

The route (1−b)M + bMXₙ + (k−nb)[HX − ½H₂] → MXₖ takes the share b of its metal from MXₙ. The halogen potential μ(HX) − ½μ(H₂) is (m1 − mM − t·log a)/n, where a is the metal activity imposed by the gas; a = 1 at gas–metal equilibrium.
-/

open Real

namespace AffinitiesForFormingASolidSubhalide

/-- The affinity of the direct reaction, minus the derivative of the Gibbs energy with respect to the extent x at fixed p, equals t·log p − ΔG°. Here ΔG° = (n/k)·gk − g1 − (n/k − 1)·gM is the standard reaction Gibbs energy. -/
theorem direct_reaction_affinity_eq_log_pressure_sub_standard_gibbs (n k t p N1 N2 x g1 gM gk : ℝ) (hn : 0 < n) (hk : 0 < k) (ht : 0 < t) (hp : 0 < p)
    (hN1 : 0 < N1) (hN2 : 0 < N2) :
    -deriv (fun x ↦ (N1 - x) * (g1 + t * log p) + (N2 - (n / k - 1) * x) * gM + n / k * x * gk) x = t * log p - (n / k * gk - g1 - (n / k - 1) * gM) := by
  have hder : HasDerivAt (fun x ↦ (N1 - x) * (g1 + t * log p) + (N2 - (n / k - 1) * x) * gM + n / k * x * gk) _ x :=
    ((((hasDerivAt_id' _).const_sub N1).mul_const (g1 + t * log p)).fun_add ((((hasDerivAt_id' _).const_mul (n / k - 1)).const_sub N2).mul_const gM)).fun_add (((hasDerivAt_id' _).const_mul (n / k)).mul_const gk)
  rw [hder.deriv]
  ring

/-- With the halogen potential at its gas–metal equilibrium value (m1 − mM)/n, the affinity of a route per mole of MXₖ is k/n times the affinity of the direct reaction, whatever the share b. -/
theorem route_affinity_independent_of_share_at_equilibrium (n k b m1 mM mk : ℝ) (hn : 0 < n) (hk : 0 < k) :
    (1 - b) * mM + b * m1 + (k - n * b) * ((m1 - mM) / n) - mk = k / n * (m1 + (n / k - 1) * mM - n / k * mk) := by
  field_simp
  ring

/-- When the gas imposes the metal activity a, the affinity of the route with share b, per mole of MXₖ, is k/n times the affinity of the direct reaction plus (b − k/n)·t·log a. -/
theorem route_affinity_at_imposed_metal_activity (n k t a b m1 mM mk : ℝ) (hn : 0 < n) (hk : 0 < k) (ht : 0 < t) (ha : 0 < a) :
    (1 - b) * mM + b * m1 + (k - n * b) * ((m1 - mM - t * log a) / n) - mk = k / n * (m1 + (n / k - 1) * mM - n / k * mk) + (b - k / n) * t * log a := by
  field_simp
  ring

end AffinitiesForFormingASolidSubhalide
